import Mathlib

/-!
# One-loop mass shift of a fast electron in a transverse force: algebraic steps and the force of an atomic string

An ultrarelativistic electron of mass ms and energy en in a locally uniform transverse force F emits and reabsorbs a photon carrying the longitudinal momentum fraction x (one loop, small angles, ħ = c = 1, fine-structure constant α). pp and kk are the total and photon transverse momenta, taken along one direction.

In the mass-shift integrand, y = (x/((1−x)χ))^(2/3) with χ = en·F/ms³. Aa stands for h(y) = ∫₀^∞ e^(−iys)(e^(−is³/3)−1) ds/s, and Bb for f′(y) = ∫₀^∞ s·e^(−iys−is³/3) ds. Both are complex, but the theorem takes positive reals. The squared mass shifts by α·ms²/π times the integral over 0 < x < 1.

In the last theorem, an atomic row is modelled as a string with the assumed electron potential energy U = −V₀ ln(1 + Aa²/(y² + Bb²)). There y is the distance from the string, Aa the screening length and Bb the smoothing length.
-/

open Real

namespace OneLoopMassShiftOfA

/-- With each energy expanded to leading order in transverse momentum and mass, the energy of the electron–photon pair exceeds that of the single electron by (q² + x²·ms²)/(2μ), where q = kk − x·pp and μ = x(1−x)·en. -/
theorem excess_kinetic_energy_of_electron_photon_pair (x en ms pp kk : ℝ) (hx : 0 < x) (hen : 0 < en) (hms : 0 < ms)
    (hne : 2 * (1 - x) * en ≠ 0) (hne1 : 2 * x * (1 - x) * en ≠ 0) :
    kk ^ 2 / (2 * x * en) + (ms ^ 2 + (pp - kk) ^ 2) / (2 * (1 - x) * en) - (ms ^ 2 + pp ^ 2) / (2 * en) = ((kk - x * pp) ^ 2 + x ^ 2 * ms ^ 2) / (2 * x * (1 - x) * en) := by
  grind

/-- The factor 4π of the squared charge 4πα, times the spin-trace factor 2/(x(1−x)) and the photon phase-space factor en/(2π)³, divided by the normalisation 2en · 2x·en · 2(1−x)·en of the three states, equals 1/(8π²μ²), where μ = x(1−x)·en. -/
theorem vertex_product_prefactor (x en : ℝ) (hx : 0 < x) (hen : 0 < en)
    (hne : (2 * π) ^ 3 * 2 * en * 2 * x * en * 2 * (1 - x) * en ≠ 0) (hne1 : x * (1 - x) ≠ 0)
    (hne2 : 8 * π ^ 2 * (x * (1 - x) * en) ^ 2 ≠ 0) :
    4 * π * 2 / (x * (1 - x)) * en / ((2 * π) ^ 3 * 2 * en * 2 * x * en * 2 * (1 - x) * en) = 1 / (8 * π ^ 2 * (x * (1 - x) * en) ^ 2) := by
  field_simp
  ring

/-- With P = (1 + (1−x)²)/x and positive reals Aa and Bb in place of h and f′, the mass-shift integrand −x/(2(1−x)) · [(P/y)(−y·Aa − 2Bb) + x·Aa] equals Aa + (1 + (1−x)²)/(1−x) · Bb/y. -/
theorem mass_shift_integrand_simplification (x y Aa Bb : ℝ) (hx : 0 < x) (hy : 0 < y) (hAa : 0 < Aa) (hBb : 0 < Bb)
    (hne : 2 * (1 - x) ≠ 0) (hne1 : 1 - x ≠ 0) :
    (-x) / (2 * (1 - x)) * ((1 + (1 - x) ^ 2) / x / y * ((-y) * Aa - 2 * Bb) + x * Aa) = Aa + (1 + (1 - x) ^ 2) / (1 - x) * Bb / y := by
  field_simp
  ring

/-- The derivative of the model potential U/V₀ with respect to the distance y, which is the force towards the string divided by V₀, equals 2Aa²·y/((y² + Bb²)(y² + Aa² + Bb²)). -/
theorem string_potential_radial_derivative (y Aa Bb : ℝ) (hy : 0 < y) (hAa : 0 < Aa) (hBb : 0 < Bb) :
    deriv (fun y ↦ -log (1 + Aa ^ 2 / (y ^ 2 + Bb ^ 2))) y = 2 * Aa ^ 2 * y / ((y ^ 2 + Bb ^ 2) * (y ^ 2 + Aa ^ 2 + Bb ^ 2)) := by
  have hder : HasDerivAt (fun y ↦ -log (1 + Aa ^ 2 / (y ^ 2 + Bb ^ 2))) _ y :=
    ((((hasDerivAt_const _ (Aa ^ 2)).fun_div (((hasDerivAt_id' _).fun_pow 2).add_const (Bb ^ 2)) (by positivity)).const_add 1).log (by positivity)).fun_neg
  rw [hder.deriv]
  field_simp
  ring

end OneLoopMassShiftOfA
